import Mathlib

/-!
# Rosen–Morse II potential: decay rates, binding energy and well depth

A particle of mass m moves in the Rosen–Morse II potential V(x) = −U sech²(ax) + 2B tanh(ax), with U, a, B > 0. The lower plateau −2B is the continuum edge. Put ε = ħ²a²/(2m), U/ε = s(s+1) with s>0, b = B/ε, and ν = s−n for n = 0,1,… The bound levels, taken as given, are E = ελ with λ = −ν²−b²/ν², for ν>√b. A bound state decays as exp(−pax) on the right and exp(qax) on the left, with p = ν+b/ν and q = ν−b/ν.

In the theorems, nn is ν, bb is b, rr is √b, dd is the distance from threshold δ = ν−√b, k is B/U, and y is tanh(ax), so that V/U = −(1−y²)+2ky.
-/

open Real

namespace RosenMorseIiPotentialDecayRates

/-- The square of the right decay rate p = ν + b/ν equals 2b + ν² + b²/ν², which is 2b − λ. -/
theorem right_decay_rate_squared (nn bb : ℝ) (hnn : 0 < nn) (hbb : 0 < bb) :
    (nn + bb / nn) ^ 2 = 2 * bb + nn ^ 2 + bb ^ 2 / nn ^ 2 := by
  field_simp
  ring

/-- The square of the left decay rate q = ν − b/ν equals −2b + ν² + b²/ν². This is −2b − λ, the binding energy measured from the continuum edge in units of ε. -/
theorem left_decay_rate_squared (nn bb : ℝ) (hnn : 0 < nn) (hbb : 0 < bb) :
    (nn - bb / nn) ^ 2 = (-2) * bb + nn ^ 2 + bb ^ 2 / nn ^ 2 := by
  field_simp
  ring

/-- The binding energy in units of ε, (ν − b/ν)², equals ν²(1 − b/ν²)². -/
theorem binding_energy_factored (nn bb : ℝ) (hnn : 0 < nn) (hbb : 0 < bb) :
    (nn - bb / nn) ^ 2 = nn ^ 2 * (1 - bb / nn ^ 2) ^ 2 := by
  field_simp

/-- For ν = √b + δ with δ > 0, the left decay rate q = ν − b/ν equals δ[1 + √b/(√b + δ)]. -/
theorem left_decay_rate_in_terms_of_threshold_distance (dd rr : ℝ) (hdd : 0 < dd) (hrr : 0 < rr) :
    rr + dd - rr ^ 2 / (rr + dd) = dd * (1 + rr / (rr + dd)) := by
  field_simp
  ring

/-- At δ = √b, that is ν = 2√b, the ratio q/δ equals 3/2. -/
theorem left_decay_rate_over_threshold_distance_eq_three_halves (rr : ℝ) (hrr : 0 < rr) :
    (rr + rr - rr ^ 2 / (rr + rr)) / rr = 3 / 2 := by
  field_simp
  ring

/-- The derivative of the parabola V/U = −(1 − y²) + 2ky with respect to y vanishes at y = −k. -/
theorem potential_parabola_stationary_point (k : ℝ) (hk : 0 < k) :
    deriv (fun y ↦ (-(1 - y ^ 2)) + 2 * k * y) (-k) = 0 := by
  have hder : HasDerivAt (fun y ↦ (-(1 - y ^ 2)) + 2 * k * y) _ (-k) :=
    (((hasDerivAt_id' _).fun_pow 2).const_sub 1).fun_neg.fun_add ((hasDerivAt_id' _).const_mul (2 * k))
  rw [hder.deriv]
  ring

/-- At y = −k, the parabola V/U = −(1 − y²) + 2ky takes the value −(1 + k²). -/
theorem potential_parabola_value_at_stationary_point (k : ℝ) (hk : 0 < k) :
    (-(1 - (-k) ^ 2)) + 2 * k * (-k) = -(1 + k ^ 2) := by
  ring

/-- In units of U, the continuum edge −2k minus the stationary value −(1 + k²) equals (1 − k)². For k < 1 this difference is the depth of the well below the edge. -/
theorem well_depth_below_continuum_edge (k : ℝ) (hk : 0 < k) :
    (-2) * k + (1 + k ^ 2) = (1 - k) ^ 2 := by
  ring

end RosenMorseIiPotentialDecayRates
